import Mathlib

/-!
# Bilayer curvature compared with the Stoney formula

A film is perfectly bonded to a substrate. Both are uniform and linear elastic, with a uniform mismatch strain equal in all in-plane directions. The plate is free of outside loads, bends into a shallow spherical cap and is treated away from its edges; its normals stay straight and normal. Force and moment balance fix its curvature, whose thin-film limit is the Stoney curvature.

In the theorems, x is the film thickness divided by the substrate thickness, q is the biaxial modulus of the film divided by that of the substrate, and den = 1 + 4qx + 6qx² + 4qx³ + q²x⁴. For the same mismatch strain, the ratio of the bilayer curvature to the Stoney curvature is (1 + x)/den. The theorems take this expression as given and state algebraic identities about it.
-/

open Real

namespace BilayerCurvatureComparedWithTheStoney

/-- For equal biaxial moduli (q = 1) and any thickness ratio x > 0, the ratio of the bilayer curvature to the Stoney curvature reduces to 1/(1 + x)³. -/
theorem curvature_ratio_for_equal_moduli (x : ℝ) (hx : 0 < x) :
    (1 + x) / (1 + 4 * 1 * x + 6 * 1 * x ^ 2 + 4 * 1 * x ^ 3 + 1 ^ 2 * x ^ 4) = 1 / (1 + x) ^ 3 := by
  field_simp
  ring

/-- For positive thickness ratio x and modulus ratio q, the denominator den of the curvature ratio minus its numerator 1 + x equals x(4q − 1 + 6qx + 4qx² + q²x³). -/
theorem curvature_ratio_denominator_minus_numerator (x q den : ℝ) (hx : 0 < x) (hq : 0 < q)
    (eden : den = 1 + 4 * q * x + 6 * q * x ^ 2 + 4 * q * x ^ 3 + q ^ 2 * x ^ 4) :
    den - (1 + x) = x * (4 * q - 1 + 6 * q * x + 4 * q * x ^ 2 + q ^ 2 * x ^ 3) := by
  subst eden
  ring

end BilayerCurvatureComparedWithTheStoney
